import Mathlib

/-!
# Electrostatic length of a gate-all-around transistor: potential profiles and decay-length bounds

A charge-free gate-all-around transistor has a semiconductor pillar of radius Rs inside an oxide of thickness ts; bs = (ε_s/ε_ox)·ln(1 + ts/Rs), with ε_s, ε_ox their permittivities. Potentials are measured from the gate; r is the distance from the axis. Dropping the axial term of Gauss's law in the oxide gives a logarithmic profile there. An assumed parabolic profile in the pillar is then φ₀·[1 − r²/(Rs²(1 + 2bs))]. Imposing Gauss's law on the axis gives the centre potential φ₀ the decay length dl, whose square is l2s = Rs²/4 + bs·Rs²/2. As and Bs are φ₀ at source and drain; el is the gate length divided by dl. z is the axial distance from the source, in units of dl in the slope theorems. Without these approximations, the longest squared decay length lies between l2s − Rs²/8 and l2s + ts²/2; these bounds are taken as given.
-/

open Real

namespace ElectrostaticLengthOfAGateAll

/-- The logarithmic oxide profile ln((Rs + ts)/r)/ln(1 + ts/Rs) has radial slope −1/(Rs·ln(1 + ts/Rs)) at the interface r = Rs. -/
theorem oxide_profile_slope_at_interface (Rs ts : ℝ) (hRs : 0 < Rs) (hts : 0 < ts) (hne : log (1 + ts / Rs) ≠ 0)
    (hne1 : Rs * log (1 + ts / Rs) ≠ 0) :
    deriv (fun r ↦ log ((Rs + ts) / r) / log (1 + ts / Rs)) Rs = (-1) / (Rs * log (1 + ts / Rs)) := by
  have hder : HasDerivAt (fun r ↦ log ((Rs + ts) / r) / log (1 + ts / Rs)) _ Rs :=
    (((hasDerivAt_const _ (Rs + ts)).fun_div (hasDerivAt_id' _) (by positivity)).log (by positivity)).div_const (log (1 + ts / Rs))
  rw [hder.deriv]
  field_simp
  ring

/-- For a centre potential exp(−z/dl), the parabolic profile at the pillar surface r = Rs equals the fraction 2bs/(1 + 2bs) of the centre potential. -/
theorem parabolic_surface_potential_fraction (z Rs bs dl : ℝ) (hz : 0 < z) (hRs : 0 < Rs) (hbs : 0 < bs) (hdl : 0 < dl) :
    (1 - Rs ^ 2 / (Rs ^ 2 * (1 + 2 * bs))) * exp ((-z) / dl) = 2 * bs / (1 + 2 * bs) * exp ((-z) / dl) := by
  field_simp
  ring

/-- With z in units of the decay length, the centre potential (As·sinh(el − z) + Bs·sinh z)/sinh el has slope (Bs − As·cosh el)/sinh el at the source, z = 0. -/
theorem centre_potential_slope_at_source (As Bs el : ℝ) (hAs : 0 < As) (hBs : 0 < Bs) (hel : 0 < el) :
    deriv (fun z ↦ (As * sinh (el - z) + Bs * sinh z) / sinh el) 0 = (Bs - As * cosh el) / sinh el := by
  have hder : HasDerivAt (fun z ↦ (As * sinh (el - z) + Bs * sinh z) / sinh el) _ 0 :=
    ((((hasDerivAt_id' _).const_sub el).sinh.const_mul As).fun_add ((hasDerivAt_id' _).sinh.const_mul Bs)).div_const (sinh el)
  rw [hder.deriv]
  simp
  ring

/-- With z in units of the decay length, the centre potential (As·sinh(el − z) + Bs·sinh z)/sinh el has slope (Bs·cosh el − As)/sinh el at the drain, z = el. -/
theorem centre_potential_slope_at_drain (As Bs el : ℝ) (hAs : 0 < As) (hBs : 0 < Bs) (hel : 0 < el) :
    deriv (fun z ↦ (As * sinh (el - z) + Bs * sinh z) / sinh el) el = (Bs * cosh el - As) / sinh el := by
  have hder : HasDerivAt (fun z ↦ (As * sinh (el - z) + Bs * sinh z) / sinh el) _ el :=
    ((((hasDerivAt_id' _).const_sub el).sinh.const_mul As).fun_add ((hasDerivAt_id' _).sinh.const_mul Bs)).div_const (sinh el)
  rw [hder.deriv]
  simp
  ring

/-- The lower bound l2s − Rs²/8, divided by the squared decay length l2s of the parabolic model, equals 1 − 1/(2 + 4bs). -/
theorem lower_bound_over_parabolic_length_squared (Rs bs l2s : ℝ) (hRs : 0 < Rs) (hbs : 0 < bs) (el2s : l2s = Rs ^ 2 / 4 + bs * Rs ^ 2 / 2) :
    (l2s - Rs ^ 2 / 8) / l2s = 1 - 1 / (2 + 4 * bs) := by
  subst el2s
  field_simp
  ring

/-- The upper bound l2s + ts²/2, divided by the squared decay length l2s of the parabolic model, equals 1 + 2ts²/(Rs²(1 + 2bs)). -/
theorem upper_bound_over_parabolic_length_squared (Rs ts bs l2s : ℝ) (hRs : 0 < Rs) (hts : 0 < ts) (hbs : 0 < bs)
    (el2s : l2s = Rs ^ 2 / 4 + bs * Rs ^ 2 / 2) :
    (l2s + ts ^ 2 / 2) / l2s = 1 + 2 * ts ^ 2 / (Rs ^ 2 * (1 + 2 * bs)) := by
  subst el2s
  field_simp
  ring

end ElectrostaticLengthOfAGateAll
